import Mathlib

/-!
# Critical nucleus of silicon deposited from SiHCl₃ and H₂

Silicon nucleates from ideal gases by SiHCl₃ + H₂ → Si + 3HCl. Ls is the logarithm of the supersaturation, s an increment of Ls. A rigid sphere of radius r costs ΔG = −4πr³·g/3 + 4πr²·gs, where gs is the surface energy per area and g = RT·Ls/Vm (Vm: molar volume). The critical radius is r* = 2·gs/g, and x = r/r*. With th = 4πr₁²·gs/(kT) (r₁: one-atom radius), the barrier divided by kT is W = 4·th³/(27·Ls²), and the critical nucleus holds (2·th/(3·Ls))³ atoms. The SiHCl₃/H₂ feed has SiHCl₃ mole fraction ys and conversion xs; t is total pressure over standard pressure. ph is the contact angle of a cap-shaped nucleus on a substrate. A uniform linear strain e adds 8πr²·ts·e + 6πr³·Bs·e² to the sphere's energy, with surface stress ts and bulk modulus Bs.
-/

open Real

namespace CriticalNucleusOfSiliconDepositedFrom

/-- At the critical radius r* = 2·gs/g, the Gibbs energy of forming the sphere is 16π·gs³/(3g²). -/
theorem formation_energy_at_critical_radius (g gs : ℝ) (hg : 0 < g) (hgs : 0 < gs) :
    (-4) * π * (2 * gs / g) ^ 3 * g / 3 + 4 * π * (2 * gs / g) ^ 2 * gs = 16 * π * gs ^ 3 / (3 * g ^ 2) := by
  field_simp
  ring

/-- The formation energy at radius x·r*, divided by the barrier (4π/3)·gs·r*², equals 3x² − 2x³, independently of g and gs. -/
theorem reduced_formation_energy_curve (x g gs : ℝ) (hx : 0 < x) (hg : 0 < g) (hgs : 0 < gs) :
    ((-4) * π * (x * 2 * gs / g) ^ 3 * g / 3 + 4 * π * (x * 2 * gs / g) ^ 2 * gs) / (4 * π * gs * (2 * gs / g) ^ 2 / 3) = 3 * x ^ 2 - 2 * x ^ 3 := by
  field_simp
  ring

/-- At Ls = 2·th/3, where the critical nucleus holds one atom, the reduced barrier W equals th/3. -/
theorem barrier_at_one_atom_limit (th : ℝ) (hth : 0 < th) :
    4 * th ^ 3 / (27 * (2 * th / 3) ^ 2) = th / 3 := by
  field_simp
  ring

/-- The ratio of 2(th/3)^(3/2), the value of Ls at which the barrier is kT, to 2·th/3, the value at which the critical nucleus holds one atom, is √(th/3). -/
theorem ratio_of_crossover_log_supersaturations (th : ℝ) (hth : 0 < th) :
    2 * (√(th / 3)) ^ 3 / (2 * th / 3) = √(th / 3) := by
  field_simp
  rw [Real.sq_sqrt (by positivity)]
  ring

/-- The factor Ls²/(Ls + s)², which multiplies the barrier when the log supersaturation rises by s, has derivative −2/Ls with respect to s at s = 0. -/
theorem initial_slope_of_barrier_scaling_factor (Ls : ℝ) (hLs : 0 < Ls) (hne : (Ls + 0) ^ 2 ≠ 0) :
    deriv (fun s ↦ Ls ^ 2 / (Ls + s) ^ 2) 0 = (-2) / Ls := by
  have hder : HasDerivAt (fun s ↦ Ls ^ 2 / (Ls + s) ^ 2) _ 0 :=
    (hasDerivAt_const _ (Ls ^ 2)).fun_div (((hasDerivAt_id' _).const_add Ls).fun_pow 2) (by positivity)
  rw [hder.deriv]
  field_simp
  ring

/-- At fixed th, the derivative of the reduced barrier W with respect to Ls is −(2·th/(3·Ls))³, minus the number of atoms in the critical nucleus. -/
theorem barrier_derivative_eq_neg_critical_atom_count (Ls th : ℝ) (hLs : 0 < Ls) (hth : 0 < th) :
    deriv (fun Ls ↦ 4 * th ^ 3 / (27 * Ls ^ 2)) Ls = -(2 * th / (3 * Ls)) ^ 3 := by
  have hder : HasDerivAt (fun Ls ↦ 4 * th ^ 3 / (27 * Ls ^ 2)) _ Ls :=
    (hasDerivAt_const _ (4 * th ^ 3)).fun_div (((hasDerivAt_id' _).fun_pow 2).const_mul 27) (by positivity)
  rw [hder.deriv]
  field_simp
  ring

/-- With the partial pressures at conversion xs in units of the standard pressure, the reaction quotient p(HCl)³/[p(SiHCl₃)·p(H₂)] equals 27·ys²·xs³·t/[(1 − xs)(1 − ys − ys·xs)(1 + ys·xs)]. -/
theorem reaction_quotient_in_terms_of_conversion (t xs ys : ℝ) (ht : 0 < t) (hxs : 0 < xs) (hys : 0 < ys)
    (hne : t * ys * (1 - xs) / (1 + ys * xs) * (t * (1 - ys - ys * xs) / (1 + ys * xs)) ≠ 0)
    (hne1 : (1 - xs) * (1 - ys - ys * xs) * (1 + ys * xs) ≠ 0) :
    (t * 3 * ys * xs / (1 + ys * xs)) ^ 3 / (t * ys * (1 - xs) / (1 + ys * xs) * (t * (1 - ys - ys * xs) / (1 + ys * xs))) = 27 * ys ^ 2 * xs ^ 3 * t / ((1 - xs) * (1 - ys - ys * xs) * (1 + ys * xs)) := by
  field_simp
  ring

/-- The spherical-cap factor f(ph) = (2 − 3 cos ph + cos³ ph)/4 satisfies f(π − ph) = 1 − f(ph). -/
theorem cap_factor_at_supplementary_angle (ph : ℝ) (hph : 0 < ph) :
    (2 - 3 * cos (π - ph) + (cos (π - ph)) ^ 3) / 4 = 1 - (2 - 3 * cos ph + (cos ph) ^ 3) / 4 := by
  simp
  ring

/-- At the strain e = −2·ts/(3·Bs·r), the derivative of the elastic energy 6πr³·Bs·e² with respect to e is −8πr²·ts, opposite to the slope of the surface-stress term. -/
theorem elastic_energy_slope_balances_surface_stress (r ts Bs : ℝ) (hr : 0 < r) (hts : 0 < ts) (hBs : 0 < Bs) :
    deriv (fun e ↦ 6 * π * r ^ 3 * Bs * e ^ 2) ((-2) * ts / (3 * Bs * r)) = (-8) * π * r ^ 2 * ts := by
  have hder : HasDerivAt (fun e ↦ 6 * π * r ^ 3 * Bs * e ^ 2) _ ((-2) * ts / (3 * Bs * r)) :=
    ((hasDerivAt_id' _).fun_pow 2).const_mul (6 * π * r ^ 3 * Bs)
  rw [hder.deriv]
  grind

/-- At the strain e = −2·ts/(3·Bs·r), the surface-stress and elastic energies sum to −8π·gs·δ·r, where δ is the length ts²/(3·Bs·gs). -/
theorem strain_energy_at_relaxed_strain (r gs ts Bs : ℝ) (hr : 0 < r) (hgs : 0 < gs) (hts : 0 < ts) (hBs : 0 < Bs) :
    8 * π * r ^ 2 * ts * ((-2) * ts / (3 * Bs * r)) + 6 * π * r ^ 3 * Bs * ((-2) * ts / (3 * Bs * r)) ^ 2 = (-8) * π * gs * (ts ^ 2 / (3 * Bs * gs)) * r := by
  field_simp
  ring

end CriticalNucleusOfSiliconDepositedFrom
